import Mathlib

/-!
# Einstein's energy fluctuation formula for black-body radiation

A narrow band of Zs independent modes of black-body radiation has frequency fs in a cavity of volume Vs; cs is the speed of light and q = h·fs the quantum energy. Einstein's formula for the energy variance is q⟨E⟩ + ⟨E⟩²/Zs (particle term plus wave term), with the band energy E measured from the ground state.

In the canonical ensemble, with th = kT, b = 1/(kT) and x = q/(kT), the variance is taken as −d⟨E⟩/db = th²·d⟨E⟩/dth. Cs is an integration constant.

Alternatively, Ps quanta are shared among Ms modes (band plus reservoir), all occupation lists being equally probable. The band's number of quanta N then has the moments ⟨N⟩ = Zs·Ps/Ms and ⟨N(N−1)⟩ = Zs(Zs+1)Ps(Ps−1)/(Ms(Ms+1)), taken as given.

Es is the band's mean energy including the zero-point energy Zs·q/2. All variables are positive reals.
-/

open Real

namespace EinsteinSEnergyFluctuationFormulaFor

/-- The smoothed number of modes below the frequency fs, counted in one octant of wave-vector space with two polarisations, has the derivative 8π·fs²·Vs/cs³ with respect to fs. -/
theorem deriv_mode_count_eq_mode_density (fs cs Vs : ℝ) (hfs : 0 < fs) (hcs : 0 < cs) (hVs : 0 < Vs) :
    deriv (fun fs ↦ 2 * (1 / 8) * (4 * π / 3) * (2 * π * fs / cs) ^ 3 * Vs / π ^ 3) fs = 8 * π * fs ^ 2 * Vs / cs ^ 3 := by
  have hder : HasDerivAt (fun fs ↦ 2 * (1 / 8) * (4 * π / 3) * (2 * π * fs / cs) ^ 3 * Vs / π ^ 3) _ fs :=
    ((((((hasDerivAt_id' _).const_mul (2 * π)).div_const cs).fun_pow 3).const_mul (2 * (1 / 8) * (4 * π / 3))).mul_const Vs).div_const (π ^ 3)
  rw [hder.deriv]
  grind

/-- For Planck's mean energy ⟨E⟩ = Zs·q/(exp(q/th) − 1), the quantity th²·d⟨E⟩/dth equals q⟨E⟩ + ⟨E⟩²/Zs. -/
theorem planck_law_gives_particle_plus_wave_term (q th Zs : ℝ) (hq : 0 < q) (hth : 0 < th) (hZs : 0 < Zs) (hne : exp (q / th) - 1 ≠ 0) :
    th ^ 2 * deriv (fun th ↦ Zs * q / (exp (q / th) - 1)) th = q * (Zs * q / (exp (q / th) - 1)) + (Zs * q / (exp (q / th) - 1)) ^ 2 / Zs := by
  have hder : HasDerivAt (fun th ↦ Zs * q / (exp (q / th) - 1)) _ th :=
    (hasDerivAt_const _ (Zs * q)).fun_div (((hasDerivAt_const _ q).fun_div (hasDerivAt_id' _) (by positivity)).exp.sub_const 1) hne
  rw [hder.deriv]
  field_simp
  ring

/-- With Planck's mean occupation n̄ = 1/(eˣ − 1), the particle term's share of the variance, 1/(1 + n̄), equals 1 − e⁻ˣ. -/
theorem particle_share_eq_one_sub_exp_neg (x : ℝ) (hx : 0 < x) (hne : 1 + 1 / (exp x - 1) ≠ 0) (hne1 : exp x - 1 ≠ 0) :
    1 / (1 + 1 / (exp x - 1)) = 1 - exp (-x) := by
  simp only [Real.exp_add, Real.exp_sub, Real.exp_neg]
  field_simp
  ring

/-- For Wien's mean energy ⟨E⟩ = Zs·q·exp(−b·q), the quantity −d⟨E⟩/db equals the particle term q⟨E⟩. -/
theorem wien_law_gives_particle_term (b q Zs : ℝ) (hb : 0 < b) (hq : 0 < q) (hZs : 0 < Zs) :
    -deriv (fun b ↦ Zs * q * exp ((-b) * q)) b = q * Zs * q * exp ((-b) * q) := by
  have hder : HasDerivAt (fun b ↦ Zs * q * exp ((-b) * q)) _ b :=
    ((hasDerivAt_id' _).fun_neg.mul_const q).exp.const_mul (Zs * q)
  rw [hder.deriv]
  ring

/-- For the Rayleigh–Jeans mean energy ⟨E⟩ = Zs/b, the quantity −d⟨E⟩/db equals the wave term ⟨E⟩²/Zs. -/
theorem rayleigh_jeans_law_gives_wave_term (b Zs : ℝ) (hb : 0 < b) (hZs : 0 < Zs) :
    -deriv (fun b ↦ Zs / b) b = (Zs / b) ^ 2 / Zs := by
  have hder : HasDerivAt (fun b ↦ Zs / b) _ b :=
    (hasDerivAt_const _ Zs).fun_div (hasDerivAt_id' _) (by positivity)
  rw [hder.deriv]
  field_simp
  ring

/-- For a positive constant Cs, the occupation n̄ = 1/(exp(x + Cs) − 1) satisfies −dn̄/dx = n̄(1 + n̄) at every x > 0. -/
theorem shifted_planck_occupation_solves_fluctuation_equation (x Cs : ℝ) (hx : 0 < x) (hCs : 0 < Cs) (hne : exp (x + Cs) - 1 ≠ 0) :
    -deriv (fun x ↦ 1 / (exp (x + Cs) - 1)) x = 1 / (exp (x + Cs) - 1) * (1 + 1 / (exp (x + Cs) - 1)) := by
  have hder : HasDerivAt (fun x ↦ 1 / (exp (x + Cs) - 1)) _ x :=
    (hasDerivAt_const _ 1).fun_div (((hasDerivAt_id' _).add_const Cs).exp.sub_const 1) hne
  rw [hder.deriv]
  field_simp
  ring

/-- The polynomial that multiplies Zs·Ps/(Ms²(Ms + 1)) in the variance of N factors as (Ms + Ps)(Ms − Zs). -/
theorem finite_reservoir_variance_numerator_factors (Zs Ms Ps : ℝ) (hZs : 0 < Zs) (hMs : 0 < Ms) (hPs : 0 < Ps) :
    Ms * (Zs + 1) * (Ps - 1) + Ms * (Ms + 1) - Zs * Ps * (Ms + 1) = (Ms + Ps) * (Ms - Zs) := by
  ring

/-- With the given moments, the variance ⟨N(N−1)⟩ + ⟨N⟩ − ⟨N⟩² equals Zs·n̄(1 + n̄)·(Ms − Zs)/(Ms + 1), where n̄ = Ps/Ms is the mean occupation of a mode. -/
theorem finite_reservoir_variance_from_moments (Zs Ms Ps : ℝ) (hZs : 0 < Zs) (hMs : 0 < Ms) (hPs : 0 < Ps) :
    Zs * (Zs + 1) * Ps * (Ps - 1) / (Ms * (Ms + 1)) + Zs * Ps / Ms - (Zs * Ps / Ms) ^ 2 = Zs * (Ps / Ms) * (1 + Ps / Ms) * (Ms - Zs) / (Ms + 1) := by
  field_simp
  ring

/-- The finite-reservoir factor (Ms − Zs)/(Ms + 1) in the variance falls short of 1 by (Zs + 1)/(Ms + 1). -/
theorem finite_reservoir_factor_deficit (Zs Ms : ℝ) (hZs : 0 < Zs) (hMs : 0 < Ms) :
    1 - (Ms - Zs) / (Ms + 1) = (Zs + 1) / (Ms + 1) := by
  field_simp
  ring

/-- Substituting ⟨E⟩ = Es − Zs·q/2 into Einstein's expression q⟨E⟩ + ⟨E⟩²/Zs gives Es²/Zs − Zs·q²/4. -/
theorem fluctuation_formula_with_zero_point_energy (q Zs Es : ℝ) (hq : 0 < q) (hZs : 0 < Zs) (hEs : 0 < Es) :
    q * (Es - Zs * q / 2) + (Es - Zs * q / 2) ^ 2 / Zs = Es ^ 2 / Zs - Zs * q ^ 2 / 4 := by
  field_simp
  ring

end EinsteinSEnergyFluctuationFormulaFor
